import Mathlib

/-!
# Halogen and hydrogen balances for growing an element from its halide

A solid element M grows by the single reaction MXₙ(g) + (n/2) H₂ → M(s) + n HX in a steady, well-mixed reactor with ideal gases at uniform temperature. Pumping at a fixed volume rate makes each partial pressure the same constant times that gas's molar outflow, so atom flows can be counted in pressure units. The solid takes up neither halogen nor hydrogen.

Here sn is the number n of halogen atoms in MXₙ. The inlet pressures sa, sb and sc are the pressures of MXₙ, H₂ and HX that the feed would establish without reaction. The conversion sx is the fraction of fed halide deposited. By stoichiometry, the exhaust pressures are sn·sa·sx + sc for HX, sa·(1 − sx) for MXₙ and sb − sn·sa·sx/2 for H₂. A wrong estimate instead keeps HX at its inlet pressure sc.
-/

open Real

namespace HalogenAndHydrogenBalancesForGrowing

/-- If the consumption of H₂ is counted but the exhaust HX pressure is wrongly set to its inlet value sc, the hydrogen atoms fed exceed those in the exhaust by sn·sa·sx, in pressure units. -/
theorem hydrogen_deficit_when_hx_is_kept_at_inlet_pressure (sa sx sb sc sn : ℝ) (hsa : 0 < sa) (hsx : 0 < sx) (hsb : 0 < sb) (hsc : 0 < sc)
    (hsn : 0 < sn) :
    2 * sb + sc - (2 * (sb - sn * sa * sx / 2) + sc) = sn * sa * sx := by
  ring

/-- With the exhaust HX pressure sc + sn·sa·sx, the halogen atoms leaving as unconverted MXₙ and as HX add up to the amount fed, sn·sa + sc, in pressure units. -/
theorem halogen_balance_closes_with_produced_hx (sa sx sc sn : ℝ) (hsa : 0 < sa) (hsx : 0 < sx) (hsc : 0 < sc) (hsn : 0 < sn) :
    sn * sa * (1 - sx) + (sc + sn * sa * sx) = sn * sa + sc := by
  ring

/-- With the exhaust HX pressure sc + sn·sa·sx, the hydrogen atoms leaving as unconsumed H₂ and as HX add up to the amount fed, 2·sb + sc, in pressure units. -/
theorem hydrogen_balance_closes_with_produced_hx (sa sx sb sc sn : ℝ) (hsa : 0 < sa) (hsx : 0 < sx) (hsb : 0 < sb) (hsc : 0 < sc)
    (hsn : 0 < sn) :
    2 * (sb - sn * sa * sx / 2) + (sc + sn * sa * sx) = 2 * sb + sc := by
  ring

end HalogenAndHydrogenBalancesForGrowing
